import Mathlib

/-!
# Local Maxwellian and Gaussian target in the ES-BGK gas model

A gas of point particles of mass m flows in the x direction at uniform pressure, so its number density varies as 1/T. At height y its mean velocity is s·y and its value of kT/m is th = th0·(1 + a·y). Here s is the velocity gradient, th0 is kT/m at y = 0, and a is the temperature gradient divided by the temperature at y = 0. A particle has velocity components vx, vy, vz, and csq is the square of its velocity relative to the mean flow.

In the ES-BGK model, collisions drive the velocity distribution towards a Gaussian with covariance (1 − bb)·θ·δ_ij + bb·P_ij/ρ. Here bb is the shape parameter, P_ij the pressure tensor, ρ the mass density and θ the local kT/m, written th0 in the second theorem.
-/

open Real

namespace LocalMaxwellianAndGaussianTargetIn

/-- At fixed particle velocity, the logarithm of the local Maxwellian (written without its constant terms) has a height derivative that is the sum of a temperature-gradient term and a shear term. The gradients s and a and the height y are taken as positive. -/
theorem deriv_log_maxwellian_with_height (y a s th0 vx vy vz csq th : ℝ) (hy : 0 < y) (ha : 0 < a) (hs : 0 < s) (hth0 : 0 < th0)
    (ecsq : csq = (vx - s * y) ^ 2 + vy ^ 2 + vz ^ 2) (eth : th = th0 * (1 + a * y)) :
    deriv (fun y ↦ (-log (th0 * (1 + a * y))) - 3 / 2 * log (th0 * (1 + a * y)) - ((vx - s * y) ^ 2 + vy ^ 2 + vz ^ 2) / (2 * (th0 * (1 + a * y)))) y = (csq / (2 * th) - 5 / 2) * a / (1 + a * y) + (vx - s * y) * s / th := by
  subst eth ecsq
  have hder : HasDerivAt (fun y ↦ (-log (th0 * (1 + a * y))) - 3 / 2 * log (th0 * (1 + a * y)) - ((vx - s * y) ^ 2 + vy ^ 2 + vz ^ 2) / (2 * (th0 * (1 + a * y)))) _ y :=
    ((((((hasDerivAt_id' _).const_mul a).const_add 1).const_mul th0).log (by positivity)).fun_neg.fun_sub ((((((hasDerivAt_id' _).const_mul a).const_add 1).const_mul th0).log (by positivity)).const_mul (3 / 2))).fun_sub (((((((hasDerivAt_id' _).const_mul s).const_sub vx).fun_pow 2).add_const (vy ^ 2)).add_const (vz ^ 2)).fun_div (((((hasDerivAt_id' _).const_mul a).const_add 1).const_mul th0).const_mul 2) (by positivity))
  rw [hder.deriv]
  field_simp
  ring

/-- Where an eigenvalue of P_ij/ρ takes its limiting value 3θ, the corresponding eigenvalue of the target Gaussian's covariance is (1 + 2·bb)·θ. -/
theorem target_covariance_eigenvalue_at_upper_limit (th0 bb : ℝ) (hth0 : 0 < th0) :
    (1 - bb) * th0 + bb * (3 * th0) = (1 + 2 * bb) * th0 := by
  ring

end LocalMaxwellianAndGaussianTargetIn
